import Mathlib

/-!
# Curvature of a disc inside and outside a circular film patch

A free, linearly elastic, in-plane isotropic disc (radius Rd, thickness hs, Young's modulus Es, Poisson's ratio nu) deforms slightly as a Kirchhoff plate under a thin concentric film patch of radius a, carrying a uniform equibiaxial force per length fl. The theorems take fl (tension) and nu positive. With r the distance from the axis and φ the midplane's slope, the radial and hoop curvatures are dφ/dr and φ/r, positive when the coated face is concave.

Set kz = 3·fl·(1−nu²)/(Es·hs²) and bet = (1−nu)/(1+nu). The equilibrium slope, taken as given, is Ac·r inside the patch and Bc·r + kz·a²/r outside. Here Ac = kz·(1+bet·a²/Rd²) is the curvature inside and Bc = kz·bet·a²/Rd² the mean curvature outside. Stoney's curvature is kSt = 6·fl·(1−nu)/(Es·hs²), the stretching stiffness is Kb = Es·hs/(1−nu²), and e1, e2 are the principal in-plane strains.
-/

open Real

namespace CurvatureOfADiscInsideAnd

/-- The plane-stress energy per unit volume equals a term in (e1 + e2)² with coefficient Es/(4(1 − nu)) plus a term in (e1 − e2)² with coefficient Es/(4(1 + nu)). -/
theorem plane_stress_energy_as_sum_and_difference_squares (Es e1 e2 nu : ℝ) (hEs : 0 < Es) (hnu : 0 < nu) (hne : 2 * (1 - nu ^ 2) ≠ 0)
    (hne1 : 4 * (1 - nu) ≠ 0) :
    Es / (2 * (1 - nu ^ 2)) * (e1 ^ 2 + 2 * nu * e1 * e2 + e2 ^ 2) = Es * (e1 + e2) ^ 2 / (4 * (1 - nu)) + Es * (e1 - e2) ^ 2 / (4 * (1 + nu)) := by
  grind

/-- Differentiating the outer slope Bc·r + kz·a²/r with respect to r gives the radial curvature kz·(bet·a²/Rd² − a²/r²). -/
theorem radial_curvature_outside_patch (r a Rd Es hs fl nu bet kz : ℝ) (hr : 0 < r) (ha : 0 < a) (hRd : 0 < Rd) (hEs : 0 < Es)
    (hhs : 0 < hs) (hfl : 0 < fl) (hnu : 0 < nu) (ebet : bet = (1 - nu) / (1 + nu))
    (ekz : kz = 3 * fl * (1 - nu ^ 2) / (Es * hs ^ 2)) :
    deriv (fun r ↦ 3 * fl * (1 - nu ^ 2) / (Es * hs ^ 2) * ((1 - nu) / (1 + nu)) * a ^ 2 / Rd ^ 2 * r + 3 * fl * (1 - nu ^ 2) / (Es * hs ^ 2) * a ^ 2 / r) r = kz * (bet * a ^ 2 / Rd ^ 2 - a ^ 2 / r ^ 2) := by
  subst ekz ebet
  have hder : HasDerivAt (fun r ↦ 3 * fl * (1 - nu ^ 2) / (Es * hs ^ 2) * ((1 - nu) / (1 + nu)) * a ^ 2 / Rd ^ 2 * r + 3 * fl * (1 - nu ^ 2) / (Es * hs ^ 2) * a ^ 2 / r) _ r :=
    ((hasDerivAt_id' _).const_mul (3 * fl * (1 - nu ^ 2) / (Es * hs ^ 2) * ((1 - nu) / (1 + nu)) * a ^ 2 / Rd ^ 2)).fun_add ((hasDerivAt_const _ (3 * fl * (1 - nu ^ 2) / (Es * hs ^ 2) * a ^ 2)).fun_div (hasDerivAt_id' _) (by positivity))
  rw [hder.deriv]
  ring

/-- At the edge of the patch, r = a, the outer slope divided by r equals Ac, so the hoop curvature has the same value on both sides. -/
theorem outer_hoop_curvature_at_edge_eq_inner_curvature (a Rd Es hs fl nu bet kz Ac : ℝ) (ha : 0 < a) (hRd : 0 < Rd) (hEs : 0 < Es)
    (hhs : 0 < hs) (hfl : 0 < fl) (hnu : 0 < nu) (ebet : bet = (1 - nu) / (1 + nu))
    (ekz : kz = 3 * fl * (1 - nu ^ 2) / (Es * hs ^ 2))
    (eAc : Ac = kz * (1 + bet * a ^ 2 / Rd ^ 2)) :
    (3 * fl * (1 - nu ^ 2) / (Es * hs ^ 2) * ((1 - nu) / (1 + nu)) * a ^ 2 / Rd ^ 2 * a + 3 * fl * (1 - nu ^ 2) / (Es * hs ^ 2) * a ^ 2 / a) / a = Ac := by
  subst eAc ekz ebet
  field_simp
  ring

/-- The expression kz·a²·[1/2 + ln(r/a) + bet·r²/(2·Rd²)] for the deflection outside the patch, measured from the centre, takes the value kz·a²·[1/(1 + nu) + ln(Rd/a)] at the rim r = Rd. -/
theorem outer_deflection_at_rim_eq_bow (a Rd Es hs fl nu kz : ℝ) (ha : 0 < a) (hRd : 0 < Rd) (hEs : 0 < Es) (hhs : 0 < hs)
    (hfl : 0 < fl) (hnu : 0 < nu) (ekz : kz = 3 * fl * (1 - nu ^ 2) / (Es * hs ^ 2)) :
    3 * fl * (1 - nu ^ 2) / (Es * hs ^ 2) * a ^ 2 * (1 / 2 + log (Rd / a) + (1 - nu) / (1 + nu) * Rd ^ 2 / (2 * Rd ^ 2)) = kz * a ^ 2 * (1 / (1 + nu) + log (Rd / a)) := by
  subst ekz
  field_simp
  ring

/-- With the patch radius set equal to the disc radius, the expression for the curvature inside the patch equals Stoney's curvature kSt. -/
theorem inner_curvature_at_full_coverage_eq_stoney (Rd Es hs fl nu kSt : ℝ) (hRd : 0 < Rd) (hEs : 0 < Es) (hhs : 0 < hs) (hfl : 0 < fl)
    (hnu : 0 < nu) (ekSt : kSt = 6 * fl * (1 - nu) / (Es * hs ^ 2)) :
    3 * fl * (1 - nu ^ 2) / (Es * hs ^ 2) * (1 + (1 - nu) / (1 + nu) * Rd ^ 2 / Rd ^ 2) = kSt := by
  subst ekSt
  field_simp
  ring

/-- The curvature inside the patch divided by Stoney's curvature equals (1 + nu)/2 plus (1 − nu)/2 times the covered fraction a²/Rd². -/
theorem ratio_of_inner_curvature_to_stoney (a Rd Es hs fl nu bet kz Ac kSt : ℝ) (ha : 0 < a) (hRd : 0 < Rd) (hEs : 0 < Es)
    (hhs : 0 < hs) (hfl : 0 < fl) (hnu : 0 < nu) (hne : kSt ≠ 0)
    (ebet : bet = (1 - nu) / (1 + nu)) (ekz : kz = 3 * fl * (1 - nu ^ 2) / (Es * hs ^ 2))
    (eAc : Ac = kz * (1 + bet * a ^ 2 / Rd ^ 2))
    (ekSt : kSt = 6 * fl * (1 - nu) / (Es * hs ^ 2)) :
    Ac / kSt = (1 + nu) / 2 + (1 - nu) / 2 * a ^ 2 / Rd ^ 2 := by
  subst ekSt eAc ekz ebet
  grind

/-- The average of the mean curvatures Ac and Bc, weighted by the areas of the patch and the bare annulus, equals Stoney's curvature times the covered fraction a²/Rd². -/
theorem area_weighted_mean_curvature_eq_stoney_times_coverage (a Rd Es hs fl nu bet kz Ac Bc kSt : ℝ) (ha : 0 < a) (hRd : 0 < Rd) (hEs : 0 < Es)
    (hhs : 0 < hs) (hfl : 0 < fl) (hnu : 0 < nu) (ebet : bet = (1 - nu) / (1 + nu))
    (ekz : kz = 3 * fl * (1 - nu ^ 2) / (Es * hs ^ 2))
    (eAc : Ac = kz * (1 + bet * a ^ 2 / Rd ^ 2)) (eBc : Bc = kz * bet * a ^ 2 / Rd ^ 2)
    (ekSt : kSt = 6 * fl * (1 - nu) / (Es * hs ^ 2)) :
    (Ac * a ^ 2 + Bc * (Rd ^ 2 - a ^ 2)) / Rd ^ 2 = kSt * a ^ 2 / Rd ^ 2 := by
  subst ekSt eBc eAc ekz ebet
  field_simp
  ring

/-- The expression −(2/3)·hs·Ac for the strain of the coated face under the patch equals −(2·fl/Kb)·(1 + bet·a²/Rd²). -/
theorem coated_face_strain_in_terms_of_film_force (a Rd Es hs fl nu bet kz Ac Kb : ℝ) (ha : 0 < a) (hRd : 0 < Rd) (hEs : 0 < Es)
    (hhs : 0 < hs) (hfl : 0 < fl) (hnu : 0 < nu) (hne : 1 - nu ^ 2 ≠ 0) (hne1 : Kb ≠ 0)
    (ebet : bet = (1 - nu) / (1 + nu)) (ekz : kz = 3 * fl * (1 - nu ^ 2) / (Es * hs ^ 2))
    (eAc : Ac = kz * (1 + bet * a ^ 2 / Rd ^ 2)) (eKb : Kb = Es * hs / (1 - nu ^ 2)) :
    (-2) * hs * Ac / 3 = (-2) * fl / Kb * (1 + bet * a ^ 2 / Rd ^ 2) := by
  subst eKb eAc ekz ebet
  field_simp

end CurvatureOfADiscInsideAnd
